import Mathlib

/-!
# Two- and three-photon annihilation of slow electron–positron pairs

A slow electron and positron annihilate in their centre-of-mass frame at relative speed v, at tree level and without Coulomb interaction; ħ = c = 1. ms is the electron mass, al the fine-structure constant α, and e² = 4πα. The singlet yields two photons, with polarisation-summed squared amplitude 16e⁴. The triplet yields three, with polarisation-summed, orientation-averaged squared amplitude 64e⁶K/(3·ms²), where xᵢ is photon i's energy divided by ms and K = ((1−x₁)/(x₂x₃))² + cyclic. wa and wc are the energies of two of the three photons, and ct is the cosine of the angle between them. For uncorrelated spins, qs is the scalar product of the electron and positron polarisation vectors; the singlet and triplet probabilities are (1−qs)/4 and (3+qs)/4. Rq is the ratio of three-photon to two-photon events divided by its unpolarised value.
-/

open Real

namespace TwoAndThreePhotonAnnihilationOf

/-- The squared amplitude 16e⁴ times the two-photon phase space 1/(8π), divided by 4·ms² from the flux and 2! for identical photons, equals 4πα²/ms². This is the singlet cross section times v. -/
theorem singlet_two_photon_rate_coefficient (ms al : ℝ) (hms : 0 < ms) (hal : 0 < al) :
    16 * (4 * π * al) ^ 2 / (4 * ms ^ 2 * 2 * 8 * π) = 4 * π * al ^ 2 / ms ^ 2 := by
  field_simp
  ring

/-- For positive wa, wc and ct, the derivative of the third photon's energy √(wa² + wc² + 2·wa·wc·ct) with respect to ct is wa·wc divided by that energy. -/
theorem third_photon_energy_derivative_in_cosine (ct wa wc : ℝ) (hct : 0 < ct) (hwa : 0 < wa) (hwc : 0 < wc) :
    deriv (fun ct ↦ √(wa ^ 2 + wc ^ 2 + 2 * wa * wc * ct)) ct = wa * wc / √(wa ^ 2 + wc ^ 2 + 2 * wa * wc * ct) := by
  have hder : HasDerivAt (fun ct ↦ √(wa ^ 2 + wc ^ 2 + 2 * wa * wc * ct)) _ ct :=
    (((hasDerivAt_id' _).const_mul (2 * wa * wc)).const_add (wa ^ 2 + wc ^ 2)).sqrt (by positivity)
  rw [hder.deriv]
  ring

/-- The flux and identical-photon factor 1/(4·ms²·3!), the squared-amplitude factor 64e⁶/(3·ms²) and the phase-space factor ms²/(32π³) multiply to (16/9)α³/ms². This is the coefficient of K dx₁ dx₂ in the triplet differential cross section times v. -/
theorem triplet_three_photon_prefactor (ms al : ℝ) (hms : 0 < ms) (hal : 0 < al) :
    1 / (4 * ms ^ 2 * 6) * (64 * (4 * π * al) ^ 3 / (3 * ms ^ 2)) * (ms ^ 2 / (32 * π ^ 3)) = 16 / 9 * al ^ 3 / ms ^ 2 := by
  field_simp
  ring

/-- For positive qs ≠ 1, the triplet probability times 4/3, divided by the singlet probability times 4, equals Rq = (3+qs)/(3(1−qs)). The factors 4/3 and 4 are the triplet and singlet cross sections in units of their spin averages. -/
theorem polarised_three_to_two_photon_ratio_factor (qs Rq : ℝ) (hqs : 0 < qs) (hne : 3 * (1 - qs) ≠ 0) (hne1 : (1 - qs) / 4 * 4 ≠ 0)
    (eRq : Rq = (3 + qs) / (3 * (1 - qs))) :
    (3 + qs) / 4 * (4 / 3) / ((1 - qs) / 4 * 4) = Rq := by
  subst eRq
  field_simp

/-- For positive qs and nonzero denominators, the difference between Rq = (3+qs)/(3(1−qs)) and its value with one polarisation reversed (qs → −qs), divided by their sum, equals 4·qs/(3+qs²). -/
theorem ratio_asymmetry_under_polarisation_reversal (qs Rq : ℝ) (hqs : 0 < qs) (hne : 3 * (1 - qs) ≠ 0)
    (hne1 : Rq + (3 + (-qs)) / (3 * (1 - (-qs))) ≠ 0) (hne2 : 3 * (1 - (-qs)) ≠ 0)
    (eRq : Rq = (3 + qs) / (3 * (1 - qs))) :
    (Rq - (3 + (-qs)) / (3 * (1 - (-qs)))) / (Rq + (3 + (-qs)) / (3 * (1 - (-qs)))) = 4 * qs / (3 + qs ^ 2) := by
  subst eRq
  grind

end TwoAndThreePhotonAnnihilationOf
